import Mathlib

/-!
# Curvature of the Gibbs energy of mixing in the Wilson model

A binary liquid at fixed temperature and pressure follows the Wilson equation Gᴱ/RT = −x·ln(D1) − (1−x)·ln(D2), with D1 = x+a(1−x) and D2 = 1−x+bx. Here x is the mole fraction of component 1, and a = Λ₁₂ and b = Λ₂₁ are positive, composition-independent parameters.

The following consequences are taken as given. The molar Gibbs energy of mixing divided by RT, called m, has curvature d²m/dx² = a²/(x·D1²) + b²/((1−x)·D2²). The reduced curvature S(x) = (1−x)a²/D1² + xb²/D2² equals x(1−x)·d²m/dx² for 0<x<1. The activity coefficients at infinite dilution obey ln(γ₁∞) = 1−ln(Λ₁₂)−Λ₂₁ and ln(γ₂∞) = 1−ln(Λ₂₁)−Λ₁₂.

In the theorem on γ₁∞, u is Λ₁₂ and q is ln(γ₂∞), so that eliminating Λ₂₁ gives ln(γ₁∞) = 1−ln(u)−exp(1−q−u). In the equimolar theorems, u is the common value Λ₁₂ = Λ₂₁.
-/

open Real

namespace CurvatureOfTheGibbsEnergyOf

/-- The Wilson denominator D1 = x + a(1−x) satisfies D1 − x·dD1/dx = a, where a = Λ₁₂. -/
theorem wilson_denominator_sub_x_mul_slope_eq_parameter (x a D1 : ℝ) (hx : 0 < x) (ha : 0 < a) (eD1 : D1 = x + a * (1 - x)) :
    D1 - x * deriv (fun x ↦ x + a * (1 - x)) x = a := by
  subst eD1
  have hder : HasDerivAt (fun x ↦ x + a * (1 - x)) _ x :=
    (hasDerivAt_id' _).fun_add (((hasDerivAt_id' _).const_sub 1).const_mul a)
  rw [hder.deriv]
  ring

/-- For Λ₁₂ = Λ₂₁ = 1, the Wilson expression for d²m/dx² equals 1/(x(1−x)), the curvature for an ideal solution. -/
theorem wilson_curvature_at_unit_parameters_eq_ideal (x : ℝ) (hx : 0 < x) (hne : x * (x + 1 * (1 - x)) ^ 2 ≠ 0)
    (hne1 : (1 - x) * (1 - x + 1 * x) ^ 2 ≠ 0) (hne2 : x * (1 - x) ≠ 0) :
    1 ^ 2 / (x * (x + 1 * (1 - x)) ^ 2) + 1 ^ 2 / ((1 - x) * (1 - x + 1 * x) ^ 2) = 1 / (x * (1 - x)) := by
  grind

/-- At fixed q = ln(γ₂∞) > 0, the derivative of ln(γ₁∞) = 1 − ln(u) − exp(1−q−u) with respect to u = Λ₁₂ > 0 is (u·exp(1−u)·exp(−q) − 1)/u. -/
theorem slope_of_log_limiting_activity_coefficient (u q : ℝ) (hu : 0 < u) (hq : 0 < q) :
    deriv (fun u ↦ 1 - log u - exp (1 - q - u)) u = (u * exp (1 - u) * exp (-q) - 1) / u := by
  have hder : HasDerivAt (fun u ↦ 1 - log u - exp (1 - q - u)) _ u :=
    (((hasDerivAt_id' _).log (by positivity)).const_sub 1).fun_sub ((hasDerivAt_id' _).const_sub (1 - q)).exp
  rw [hder.deriv]
  simp only [Real.exp_add, Real.exp_sub, Real.exp_neg]
  field_simp
  ring

/-- For any positive Wilson parameters, the reduced curvature S equals 1 at x = 0, the pure component 2. -/
theorem reduced_curvature_eq_one_at_pure_component_two (a b : ℝ) (ha : 0 < a) (hb : 0 < b) (hne : (0 + a * (1 - 0)) ^ 2 ≠ 0)
    (hne1 : (1 - 0 + b * 0) ^ 2 ≠ 0) :
    (1 - 0) * a ^ 2 / (0 + a * (1 - 0)) ^ 2 + 0 * b ^ 2 / (1 - 0 + b * 0) ^ 2 = 1 := by
  field_simp
  ring

/-- For any positive Wilson parameters, the reduced curvature S equals 1 at x = 1, the pure component 1. -/
theorem reduced_curvature_eq_one_at_pure_component_one (a b : ℝ) (ha : 0 < a) (hb : 0 < b) (hne : (1 + a * (1 - 1)) ^ 2 ≠ 0)
    (hne1 : (1 - 1 + b * 1) ^ 2 ≠ 0) :
    (1 - 1) * a ^ 2 / (1 + a * (1 - 1)) ^ 2 + 1 * b ^ 2 / (1 - 1 + b * 1) ^ 2 = 1 := by
  field_simp
  ring

/-- For equal parameters Λ₁₂ = Λ₂₁ = u > 0, the reduced curvature of the equimolar mixture is S(1/2) = 4u²/(1+u)². -/
theorem equimolar_reduced_curvature_for_equal_parameters (u : ℝ) (hu : 0 < u) (hne : (1 / 2 + u * (1 - 1 / 2)) ^ 2 ≠ 0)
    (hne1 : (1 - 1 / 2 + u * (1 / 2)) ^ 2 ≠ 0) :
    (1 - 1 / 2) * u ^ 2 / (1 / 2 + u * (1 - 1 / 2)) ^ 2 + 1 / 2 * u ^ 2 / (1 - 1 / 2 + u * (1 / 2)) ^ 2 = 4 * u ^ 2 / (1 + u) ^ 2 := by
  field_simp
  ring

/-- For equal parameters Λ₁₂ = Λ₂₁ = u > 0, the reduced curvature of the equimolar mixture satisfies 1 − S(1/2) = (1−u)(1+3u)/(1+u)². -/
theorem one_sub_equimolar_reduced_curvature_for_equal_parameters (u : ℝ) (hu : 0 < u) (hne : (1 / 2 + u * (1 - 1 / 2)) ^ 2 ≠ 0)
    (hne1 : (1 - 1 / 2 + u * (1 / 2)) ^ 2 ≠ 0) :
    1 - ((1 - 1 / 2) * u ^ 2 / (1 / 2 + u * (1 - 1 / 2)) ^ 2 + 1 / 2 * u ^ 2 / (1 - 1 / 2 + u * (1 / 2)) ^ 2) = (1 - u) * (1 + 3 * u) / (1 + u) ^ 2 := by
  field_simp
  ring

end CurvatureOfTheGibbsEnergyOf
